import Mathlib

/-!
# Kronig–Penney square wells: slopes of the even and odd solutions at the cell boundary

An electron of mass m and energy E moves in a one-dimensional periodic array of square wells separated by barriers of height V₀, with 0 < E < V₀ measured from the well floor. One well is centred at x = 0; cs is half the well width and ds half the barrier width, so the cell boundary lies at x = cs + ds. The wave number in the well is q = √(2mE)/ħ, and the decay constant in the barrier is kap = √(2m(V₀ − E))/ħ.

In the well, the even and odd solutions of the Schrödinger equation are G(x) = cos(q·x) and U(x) = sin(q·x)/q. Continuity of value and slope continues each into the barrier as y(cs)·cosh(kap·(x − cs)) + (y′(cs)/kap)·sinh(kap·(x − cs)), with y = G or U. The theorems take these barrier forms as given. Gps and Ups denote the closed expressions for dG/dx and dU/dx at the cell boundary.
-/

open Real

namespace KronigPenneySquareWellsSlopesOf

/-- The barrier form of the even solution G has, at the cell boundary x = cs + ds, the slope Gps = kap·cos(q·cs)·sinh(kap·ds) − q·sin(q·cs)·cosh(kap·ds). -/
theorem even_solution_slope_at_cell_boundary (q kap cs ds Gps : ℝ) (hq : 0 < q) (hkap : 0 < kap) (hcs : 0 < cs) (hds : 0 < ds)
    (eGps : Gps = kap * cos (q * cs) * sinh (kap * ds) - q * sin (q * cs) * cosh (kap * ds)) :
    deriv (fun x ↦ cos (q * cs) * cosh (kap * (x - cs)) - q / kap * sin (q * cs) * sinh (kap * (x - cs))) (cs + ds) = Gps := by
  subst eGps
  have hder : HasDerivAt (fun x ↦ cos (q * cs) * cosh (kap * (x - cs)) - q / kap * sin (q * cs) * sinh (kap * (x - cs))) _ (cs + ds) :=
    ((((hasDerivAt_id' _).sub_const cs).const_mul kap).cosh.const_mul (cos (q * cs))).fun_sub ((((hasDerivAt_id' _).sub_const cs).const_mul kap).sinh.const_mul (q / kap * sin (q * cs)))
  rw [hder.deriv]
  field_simp
  ring

/-- The barrier form of the odd solution U has, at the cell boundary x = cs + ds, the slope Ups = (kap/q)·sin(q·cs)·sinh(kap·ds) + cos(q·cs)·cosh(kap·ds). -/
theorem odd_solution_slope_at_cell_boundary (q kap cs ds Ups : ℝ) (hq : 0 < q) (hkap : 0 < kap) (hcs : 0 < cs) (hds : 0 < ds)
    (eUps : Ups = kap / q * sin (q * cs) * sinh (kap * ds) + cos (q * cs) * cosh (kap * ds)) :
    deriv (fun x ↦ sin (q * cs) / q * cosh (kap * (x - cs)) + cos (q * cs) / kap * sinh (kap * (x - cs))) (cs + ds) = Ups := by
  subst eUps
  have hder : HasDerivAt (fun x ↦ sin (q * cs) / q * cosh (kap * (x - cs)) + cos (q * cs) / kap * sinh (kap * (x - cs))) _ (cs + ds) :=
    ((((hasDerivAt_id' _).sub_const cs).const_mul kap).cosh.const_mul (sin (q * cs) / q)).fun_add ((((hasDerivAt_id' _).sub_const cs).const_mul kap).sinh.const_mul (cos (q * cs) / kap))
  rw [hder.deriv]
  field_simp
  ring

end KronigPenneySquareWellsSlopesOf
